import Mathlib

/-!
# Decay rate of an ion before a mirror and its distance from two fringe amplitudes

An ion with one electric-dipole transition of wave number k sits at height z above a perfect plane mirror; x = 2kz. The share of the squared dipole parallel to the mirror is q. The golden-rule decay rates of parallel and perpendicular dipoles, divided by the free-space rate, are gpar and gper; their formulas are premises. The closed form for a general dipole's relative rate is fq.

The rate oscillates with distance, with amplitude proportional to 1/z far from the mirror. Around each of two stations, readings are taken at symmetric offsets ±u in x (u = π/2 or π). The fringe amplitudes at the nearer and farther stations are aa and ab, and ll is the stations' separation. The coarse estimate of the nearer station's distance from the mirror is Zv = ll·ab/(aa − ab). The comments write r for aa/ab.
-/

open Real

namespace DecayRateOfAnIonBefore

/-- For x > 0 and q > 0, the parallel and perpendicular relative rates, weighted by q and 1 − q, add up to 1 − (3q/2)[sin x/x + b(cos x/x² − sin x/x³)], with b = (2 − q)/q. -/
theorem weighted_dipole_rates_eq_closed_form (x q fq gpar gper : ℝ) (hx : 0 < x) (hq : 0 < q)
    (efq : fq = 1 - 3 * q / 2 * (sin x / x + (2 - q) / q * (cos x / x ^ 2 - sin x / x ^ 3)))
    (egpar : gpar = 1 - 3 / 2 * (sin x / x + cos x / x ^ 2 - sin x / x ^ 3))
    (egper : gper = 1 + 3 * (sin x / x ^ 3 - cos x / x ^ 2)) :
    q * gpar + (1 - q) * gper = fq := by
  subst egper egpar efq
  field_simp
  ring

/-- The values of the envelope 1/x at x − u and x + u add up to twice its central value plus 2u²/(x(x² − u²)). -/
theorem envelope_sum_at_symmetric_offsets (x u : ℝ) (hx : 0 < x) (hu : 0 < u) (hne : x - u ≠ 0) (hne1 : x * (x ^ 2 - u ^ 2) ≠ 0) :
    1 / (x - u) + 1 / (x + u) = 2 / x + 2 * u ^ 2 / (x * (x ^ 2 - u ^ 2)) := by
  grind

/-- The logarithmic derivative of the coarse distance Zv with respect to the nearer station's amplitude aa is −r/(r − 1) divided by aa. -/
theorem coarse_distance_log_deriv_near_amplitude (aa ab ll Zv : ℝ) (haa : 0 < aa) (hab : 0 < ab) (hll : 0 < ll) (hne : aa - ab ≠ 0)
    (hne1 : Zv ≠ 0) (hne2 : aa / ab - 1 ≠ 0) (eZv : Zv = ll * ab / (aa - ab)) :
    deriv (fun aa ↦ ll * ab / (aa - ab)) aa / Zv = (-(aa / ab)) / (aa / ab - 1) / aa := by
  subst eZv
  have hder : HasDerivAt (fun aa ↦ ll * ab / (aa - ab)) _ aa :=
    (hasDerivAt_const _ (ll * ab)).fun_div ((hasDerivAt_id' _).sub_const ab) hne
  rw [hder.deriv]
  field_simp
  ring

/-- The logarithmic derivative of the coarse distance Zv with respect to the farther station's amplitude ab is r/(r − 1) divided by ab. -/
theorem coarse_distance_log_deriv_far_amplitude (aa ab ll Zv : ℝ) (haa : 0 < aa) (hab : 0 < ab) (hll : 0 < ll) (hne : aa - ab ≠ 0)
    (hne1 : Zv ≠ 0) (hne2 : aa / ab - 1 ≠ 0) (eZv : Zv = ll * ab / (aa - ab)) :
    deriv (fun ab ↦ ll * ab / (aa - ab)) ab / Zv = aa / ab / (aa / ab - 1) / ab := by
  subst eZv
  have hder : HasDerivAt (fun ab ↦ ll * ab / (aa - ab)) _ ab :=
    ((hasDerivAt_id' _).const_mul ll).fun_div ((hasDerivAt_id' _).const_sub aa) hne
  rw [hder.deriv]
  field_simp
  ring

end DecayRateOfAnIonBefore
